import Mathlib

/-!
# Maxwell–Wagner interface charge in a two-layer dielectric

Two planar ohmic dielectric layers a, b (permittivities ea, eb; conductivities sa, sb; thicknesses da, db) are held at constant voltage U. Fields are uniform, quasi-static and positive from a to b. For free interface charge q per area, the premises are the fields Fa = (eb·U−db·q)/Ds and Fb = (ea·U+da·q)/Ds, with Ds = ea·db+eb·da (voltage sum and Gauss's law), and charge conservation, dq/dt = sa·Fa−sb·Fb.

With Ss = sa·db+sb·da, the steady charge is Qs = U·(eb·sa−ea·sb)/Ss and the time constant is taus = Ds/Ss. Qt is the charge at time tt, starting from zero; Js is the steady current density. The layers' relaxation times are ta = ea/sa and tb = eb/sb; rs = ta/tb. Per area, the capacitances are ea/da, eb/db and the conductances sa/da, sb/db; gs and fs are layer a's fractions of the summed capacitances and conductances, respectively. The factor lam scales ea.
-/

open Real

namespace MaxwellWagnerInterfaceChargeInA

/-- At interface charge q, the conduction current density into the interface minus that out of it equals (Qs − q)/taus. -/
theorem net_interface_current_has_relaxation_form (ea eb sa sb da db U q Ds Fa Fb Ss Qs taus : ℝ) (hea : 0 < ea) (heb : 0 < eb)
    (hsa : 0 < sa) (hsb : 0 < sb) (hda : 0 < da) (hdb : 0 < db) (hU : 0 < U)
    (eDs : Ds = ea * db + eb * da) (eFa : Fa = (eb * U - db * q) / Ds)
    (eFb : Fb = (ea * U + da * q) / Ds) (eSs : Ss = sa * db + sb * da)
    (eQs : Qs = U * (eb * sa - ea * sb) / Ss) (etaus : taus = Ds / Ss) :
    sa * Fa - sb * Fb = (Qs - q) / taus := by
  subst etaus eQs eSs eFb eFa eDs
  field_simp
  ring

/-- At every positive time, the time derivative of the charging curve Qt = Qs·(1 − exp(−tt/taus)) equals the conduction current density in layer a minus that in layer b, with both fields taken at charge Qt. -/
theorem exponential_charging_satisfies_charge_conservation (ea eb sa sb da db U tt Ss Qs Ds taus Qt : ℝ) (hea : 0 < ea) (heb : 0 < eb)
    (hsa : 0 < sa) (hsb : 0 < sb) (hda : 0 < da) (hdb : 0 < db) (hU : 0 < U) (htt : 0 < tt)
    (eSs : Ss = sa * db + sb * da) (eQs : Qs = U * (eb * sa - ea * sb) / Ss)
    (eDs : Ds = ea * db + eb * da) (etaus : taus = Ds / Ss)
    (eQt : Qt = Qs * (1 - exp ((-tt) / taus))) :
    deriv (fun tt ↦ U * (eb * sa - ea * sb) / (sa * db + sb * da) * (1 - exp ((-tt) / ((ea * db + eb * da) / (sa * db + sb * da))))) tt = sa * ((eb * U - db * Qt) / (ea * db + eb * da)) - sb * ((ea * U + da * Qt) / (ea * db + eb * da)) := by
  subst eQt etaus eDs eQs eSs
  have hder : HasDerivAt (fun tt ↦ U * (eb * sa - ea * sb) / (sa * db + sb * da) * (1 - exp ((-tt) / ((ea * db + eb * da) / (sa * db + sb * da))))) _ tt :=
    (((hasDerivAt_id' _).fun_neg.div_const ((ea * db + eb * da) / (sa * db + sb * da))).exp.const_sub 1).const_mul (U * (eb * sa - ea * sb) / (sa * db + sb * da))
  rw [hder.deriv]
  field_simp
  ring

/-- At the steady charge Qs, the field in layer a equals Js/sa, where Js = U/(da/sa + db/sb) is the current density through the two layer resistances in series. -/
theorem steady_field_in_layer_a_eq_current_over_conductivity (ea eb sa sb da db U Js Ss Qs : ℝ) (hea : 0 < ea) (heb : 0 < eb) (hsa : 0 < sa)
    (hsb : 0 < sb) (hda : 0 < da) (hdb : 0 < db) (hU : 0 < U)
    (eJs : Js = U / (da / sa + db / sb)) (eSs : Ss = sa * db + sb * da)
    (eQs : Qs = U * (eb * sa - ea * sb) / Ss) :
    (eb * U - db * Qs) / (ea * db + eb * da) = Js / sa := by
  subst eQs eSs eJs
  field_simp
  ring

/-- The steady interface charge equals the steady current density times the difference tb − ta of the layers' relaxation times. -/
theorem steady_charge_eq_current_times_relaxation_time_difference (ea eb sa sb da db U Js Ss Qs ta tb : ℝ) (hea : 0 < ea) (heb : 0 < eb) (hsa : 0 < sa)
    (hsb : 0 < sb) (hda : 0 < da) (hdb : 0 < db) (hU : 0 < U)
    (eJs : Js = U / (da / sa + db / sb)) (eSs : Ss = sa * db + sb * da)
    (eQs : Qs = U * (eb * sa - ea * sb) / Ss) (eta : ta = ea / sa) (etb : tb = eb / sb) :
    Qs = Js * (tb - ta) := by
  subst etb eta eQs eSs eJs
  field_simp
  ring

/-- With no interface charge, the voltage across layer b is gs·U, where gs is the capacitance of layer a divided by the sum of both capacitances. -/
theorem uncharged_stack_divides_voltage_capacitively (ea eb da db U gs : ℝ) (hea : 0 < ea) (heb : 0 < eb) (hda : 0 < da) (hdb : 0 < db)
    (hU : 0 < U) (egs : gs = ea / da / (ea / da + eb / db)) :
    (ea * U + da * 0) / (ea * db + eb * da) * db = gs * U := by
  subst egs
  field_simp
  ring

/-- At the steady charge Qs, the voltage across layer b is fs·U, where fs is the conductance of layer a divided by the sum of both conductances. -/
theorem steady_stack_divides_voltage_resistively (ea eb sa sb da db U Ss Qs fs : ℝ) (hea : 0 < ea) (heb : 0 < eb) (hsa : 0 < sa)
    (hsb : 0 < sb) (hda : 0 < da) (hdb : 0 < db) (hU : 0 < U) (eSs : Ss = sa * db + sb * da)
    (eQs : Qs = U * (eb * sa - ea * sb) / Ss) (efs : fs = sa / da / (sa / da + sb / db)) :
    (ea * U + da * Qs) / (ea * db + eb * da) * db = fs * U := by
  subst efs eQs eSs
  field_simp
  ring

/-- At fixed applied voltage, the derivative of the voltage across layer b with respect to the interface charge is the reciprocal of the sum of the two capacitances per area. -/
theorem layer_b_voltage_per_charge_eq_inverse_total_capacitance (ea eb da db U q : ℝ) (hea : 0 < ea) (heb : 0 < eb) (hda : 0 < da) (hdb : 0 < db)
    (hU : 0 < U) :
    deriv (fun q ↦ (ea * U + da * q) / (ea * db + eb * da) * db) q = 1 / (ea / da + eb / db) := by
  have hder : HasDerivAt (fun q ↦ (ea * U + da * q) / (ea * db + eb * da) * db) _ q :=
    ((((hasDerivAt_id' _).const_mul da).const_add (ea * U)).div_const (ea * db + eb * da)).mul_const db
  rw [hder.deriv]
  field_simp

/-- The steady interface charge equals the sum of the capacitances per area, times the difference fs − gs between the resistive and capacitive voltage fractions, times the applied voltage. -/
theorem steady_charge_from_difference_of_divider_fractions (ea eb sa sb da db U Ss Qs fs gs : ℝ) (hea : 0 < ea) (heb : 0 < eb) (hsa : 0 < sa)
    (hsb : 0 < sb) (hda : 0 < da) (hdb : 0 < db) (hU : 0 < U) (eSs : Ss = sa * db + sb * da)
    (eQs : Qs = U * (eb * sa - ea * sb) / Ss) (efs : fs = sa / da / (sa / da + sb / db))
    (egs : gs = ea / da / (ea / da + eb / db)) :
    Qs = (ea / da + eb / db) * (fs - gs) * U := by
  subst egs efs eQs eSs
  field_simp
  ring

/-- The time constant equals the sum of the two capacitances divided by the sum of the two conductances. -/
theorem time_constant_eq_total_capacitance_over_total_conductance (ea eb sa sb da db Ds Ss taus : ℝ) (hea : 0 < ea) (heb : 0 < eb) (hsa : 0 < sa)
    (hsb : 0 < sb) (hda : 0 < da) (hdb : 0 < db) (eDs : Ds = ea * db + eb * da)
    (eSs : Ss = sa * db + sb * da) (etaus : taus = Ds / Ss) :
    taus = (ea / da + eb / db) / (sa / da + sb / db) := by
  subst etaus eSs eDs
  field_simp

/-- The time constant is the mean of the layers' relaxation times ta and tb, weighted by their conductance fractions fs and 1 − fs. -/
theorem time_constant_eq_weighted_mean_of_layer_times (ea eb sa sb da db fs ta Ds Ss taus tb : ℝ) (hea : 0 < ea) (heb : 0 < eb) (hsa : 0 < sa)
    (hsb : 0 < sb) (hda : 0 < da) (hdb : 0 < db) (efs : fs = sa / da / (sa / da + sb / db))
    (eta : ta = ea / sa) (eDs : Ds = ea * db + eb * da) (eSs : Ss = sa * db + sb * da)
    (etaus : taus = Ds / Ss) (etb : tb = eb / sb) :
    taus = fs * ta + (1 - fs) * tb := by
  subst etb etaus eSs eDs eta efs
  field_simp
  ring

/-- When the permittivity of layer a is multiplied by lam > 0, the new steady charge times 1 − rs equals Qs·(1 − lam·rs). Here Qs and rs are the values before the change. -/
theorem steady_charge_under_permittivity_scaling (ea eb sa sb da db U lam Ss Qs ta tb rs : ℝ) (hea : 0 < ea) (heb : 0 < eb) (hsa : 0 < sa)
    (hsb : 0 < sb) (hda : 0 < da) (hdb : 0 < db) (hU : 0 < U) (hlam : 0 < lam)
    (eSs : Ss = sa * db + sb * da) (eQs : Qs = U * (eb * sa - ea * sb) / Ss)
    (eta : ta = ea / sa) (etb : tb = eb / sb) (ers : rs = ta / tb) :
    U * (eb * sa - lam * ea * sb) / (sa * db + sb * da) * (1 - rs) = Qs * (1 - lam * rs) := by
  subst ers etb eta eQs eSs
  field_simp

/-- Multiplying the permittivity of layer a by lam > 0 multiplies the time constant by 1 + (lam − 1)·gs, where gs is the capacitance fraction before the change. -/
theorem time_constant_under_permittivity_scaling (ea eb sa sb da db lam gs Ds Ss taus : ℝ) (hea : 0 < ea) (heb : 0 < eb) (hsa : 0 < sa)
    (hsb : 0 < sb) (hda : 0 < da) (hdb : 0 < db) (hlam : 0 < lam)
    (egs : gs = ea / da / (ea / da + eb / db)) (eDs : Ds = ea * db + eb * da)
    (eSs : Ss = sa * db + sb * da) (etaus : taus = Ds / Ss) :
    (lam * ea * db + eb * da) / (sa * db + sb * da) = taus * (1 + (lam - 1) * gs) := by
  subst etaus eSs eDs egs
  field_simp
  ring

end MaxwellWagnerInterfaceChargeInA
